import Mathlib

/-!
# Shiba–Rusinov impurity band: level position and band-edge polynomial

Randomly placed and oriented classical spins (density n, exchange coupling J) in an s-wave superconductor (order parameter Δ, normal density of states N₀ per spin) are treated in the self-consistent T-matrix approximation. The variable gg is the coupling γ = πN₀|J|. A single spin binds a level at ε₀Δ, where ε₀ = |1 − γ²|/(1 + γ²) is the variable ee; physically 0 < ε₀ < 1.

Let u be the ratio of renormalised energy to renormalised order parameter, y = u² and b = 1 − 2ε₀². The spectral edges satisfy Z = Γ/Δ, where Γ = n(1 − ε₀²)/(2πN₀) and Z = (ε₀² − y)²√(1 − y)/(ε₀² + by). The slope is d ln Z/dy = P(y)/[2(y − ε₀²)(1 − y)(ε₀² + by)], with the polynomial P(y) = −3by² + 2(1 − 5ε₀² + ε₀⁴)y + 3ε₀²(2 − ε₀²).
-/

open Real

namespace ShibaRusinovImpurityBandLevelPosition

/-- For coupling γ > 0, the factor 1 − ε₀², with ε₀² = ((1 − γ²)/(1 + γ²))², equals 4γ²/(1 + γ²)². -/
theorem one_sub_level_sq_in_terms_of_coupling (gg : ℝ) (hgg : 0 < gg) :
    1 - ((1 - gg ^ 2) / (1 + gg ^ 2)) ^ 2 = 4 * gg ^ 2 / (1 + gg ^ 2) ^ 2 := by
  field_simp
  ring

/-- At y = ε₀², the polynomial P in the slope of ln Z takes the value 8ε₀²(1 − ε₀²)². -/
theorem slope_polynomial_at_level_sq (ee : ℝ) (hee : 0 < ee) :
    (-3) * (1 - 2 * ee ^ 2) * (ee ^ 2) ^ 2 + 2 * (1 - 5 * ee ^ 2 + ee ^ 4) * ee ^ 2 + 3 * ee ^ 2 * (2 - ee ^ 2) = 8 * ee ^ 2 * (1 - ee ^ 2) ^ 2 := by
  ring

/-- At y = 1, the polynomial P in the slope of ln Z takes the value −(1 − ε₀²)². -/
theorem slope_polynomial_at_one (ee : ℝ) (hee : 0 < ee) :
    (-3) * (1 - 2 * ee ^ 2) * 1 ^ 2 + 2 * (1 - 5 * ee ^ 2 + ee ^ 4) * 1 + 3 * ee ^ 2 * (2 - ee ^ 2) = -(1 - ee ^ 2) ^ 2 := by
  ring

end ShibaRusinovImpurityBandLevelPosition
